import Mathlib

/-!
# Elastic tunnelling through an oxide trap: Lorentzian resonance and series rate

An electron tunnels elastically through a triangular oxide barrier of height φ containing one trap, the well −(ħ²g/2m)δ(x−a). The trap multiplies the transmission by 1/|1−gG|², where G = gr + i·gi is the trap-free outgoing Green function (slope jump −1) at the trap.

At the trap the band edge lies uφ above the electron's energy, so the resonant trap depth is approximately uφ. The dimensionless factors w1 = b·exp(−S(1−z)) and w2 = exp(−Sz) describe tunnelling from cathode to trap and from trap to conduction band. Here z = u^(3/2), and b·exp(−S) is the trap-free transmission, with Fowler–Nordheim exponent S.

For thick barriers, the resonance's area on the depth axis is taken as A = 4πφu·w1·w2/(w1+w2), and each trap passes electrons at the rate A/h. The second theorem uses units φ = ħ = 1, so h = 2π.
-/

open Real

namespace ElasticTunnellingThroughAnOxideTrap

/-- For positive gr, gi and g, the transmission denominator |1−gG|² equals |G|²(g − gr/|G|²)² + gi²/|G|², where |G|² = gr² + gi². This is the denominator of a Lorentzian in the well strength g, centred at gr/|G|². -/
theorem resonance_denominator_lorentzian_form (gr gi g : ℝ) (hgr : 0 < gr) (hgi : 0 < gi) (hg : 0 < g) :
    (1 - g * gr) ^ 2 + (g * gi) ^ 2 = (gr ^ 2 + gi ^ 2) * (g - gr / (gr ^ 2 + gi ^ 2)) ^ 2 + gi ^ 2 / (gr ^ 2 + gi ^ 2) := by
  field_simp
  ring

/-- For positive u, w1 and w2, the resonance area 4πu·w1·w2/(w1+w2) divided by h = 2π equals the series combination (the reciprocal of the sum of reciprocals) of the two hop rates 2u·w1 and 2u·w2. -/
theorem resonance_area_over_h_eq_series_rate (u w1 w2 : ℝ) (hu : 0 < u) (hw1 : 0 < w1) (hw2 : 0 < w2) :
    4 * π * u * w1 * w2 / (w1 + w2) / (2 * π) = 1 / (1 / (2 * u * w1) + 1 / (2 * u * w2)) := by
  field_simp
  ring

end ElasticTunnellingThroughAnOxideTrap
